import Mathlib

/-!
# Evaporative self-cooling of a solid trimethylindium source

Carrier gas at a fixed flow sweeps over solid trimethylindium and leaves saturated with its dilute, ideal vapour. Sublimation cools the solid below the surrounding bath, which lowers the molar output rate of vapour. The bath has the absolute temperature tb, hh is the constant molar enthalpy of sublimation, r the gas constant, and m the output with the solid at tb. A general output is x. The heat conductance between bath and solid is g, the heat capacity of the source cc, and bs = m·hh²/(g·r·tb²) the feedback parameter. In the saturation curve, t is the absolute temperature of the solid. In the transient, t is the time since the flow started with the solid at tb, nts is the output at that time, linearised in the temperature drop, and ths is the drop itself, bath minus solid.
-/

open Real

namespace EvaporativeSelfCoolingOfASolid

/-- For the output m·exp(−(hh/r)·(1/t − 1/tb)), the derivative with respect to the solid's temperature t, taken at the bath temperature tb, is m·hh/(r·tb²). -/
theorem slope_of_saturated_output_at_bath_temperature (tb hh r m : ℝ) (htb : 0 < tb) (hhh : 0 < hh) (hr : 0 < r) (hm : 0 < m) :
    deriv (fun t ↦ m * exp ((-(hh / r)) * (1 / t - 1 / tb))) tb = m * hh / (r * tb ^ 2) := by
  have hder : HasDerivAt (fun t ↦ m * exp ((-(hh / r)) * (1 / t - 1 / tb))) _ tb :=
    ((((hasDerivAt_const _ 1).fun_div (hasDerivAt_id' _) (by positivity)).sub_const (1 / tb)).const_mul (-(hh / r))).exp.const_mul m
  rw [hder.deriv]
  simp
  ring

/-- The derivative of ln(m/x) with respect to the output x, taken at x = m, is −1/m. -/
theorem deriv_log_output_ratio_at_bath_output (m : ℝ) (hm : 0 < m) :
    deriv (fun x ↦ log (m / x)) m = (-1) / m := by
  have hder : HasDerivAt (fun x ↦ log (m / x)) _ m :=
    ((hasDerivAt_const _ m).fun_div (hasDerivAt_id' _) (by positivity)).log (by positivity)
  rw [hder.deriv]
  field_simp
  ring

/-- With the stated exponential forms of the temperature drop ths and the output nts, the heat capacity times the time derivative of the drop equals the heat rate taken up by sublimation, hh·nts, minus the heat rate supplied by the bath, g·ths. -/
theorem exponential_cooling_satisfies_heat_balance (t tb hh r g m cc bs nts ths : ℝ) (ht : 0 < t) (htb : 0 < tb) (hhh : 0 < hh) (hr : 0 < r)
    (hg : 0 < g) (hm : 0 < m) (hcc : 0 < cc) (ebs : bs = m * hh ^ 2 / (g * r * tb ^ 2))
    (ents : nts = m * (1 - bs / (1 + bs) * (1 - exp ((-t) * g * (1 + bs) / cc))))
    (eths : ths = hh * m / (g * (1 + bs)) * (1 - exp ((-t) * g * (1 + bs) / cc))) :
    cc * deriv (fun t ↦ hh * m / (g * (1 + m * hh ^ 2 / (g * r * tb ^ 2))) * (1 - exp ((-t) * g * (1 + m * hh ^ 2 / (g * r * tb ^ 2)) / cc))) t = hh * nts - g * ths := by
  subst eths ents ebs
  have hder : HasDerivAt (fun t ↦ hh * m / (g * (1 + m * hh ^ 2 / (g * r * tb ^ 2))) * (1 - exp ((-t) * g * (1 + m * hh ^ 2 / (g * r * tb ^ 2)) / cc))) _ t :=
    (((((hasDerivAt_id' _).fun_neg.mul_const g).mul_const (1 + m * hh ^ 2 / (g * r * tb ^ 2))).div_const cc).exp.const_sub 1).const_mul (hh * m / (g * (1 + m * hh ^ 2 / (g * r * tb ^ 2))))
  rw [hder.deriv]
  field_simp
  ring

end EvaporativeSelfCoolingOfASolid
